import Mathlib

/-!
# Worst-case hot-carrier gate bias of a velocity-saturated n-channel transistor

An n-channel transistor with grounded source and body, a gradual channel and velocity saturation is held at drain voltage Vd. The overdrive u is gate voltage minus threshold vth; a is saturation field times channel length. Saturation occurs at channel potential Vs = au/(a+u), and the drain current is proportional to u²/(a+u). The saturated region, whose field decays exponentially over a length l, drops Dd = Vd − Vs. With ionisation coefficient A·exp(−B/E) at field E, b = Bl and large b/Dd, the substrate current is proportional to u²/(a+u)·Dd·exp(−b/Dd). It rises with u when b is below the critical ionisation voltage bc = Dd(Gs·Dd − 1), where Gs is the u-derivative of the log drain current divided by −∂Dd/∂u. Further, bp is ∂bc/∂u, ba is ∂bc/∂a, w is a scale factor, and be is bc at equal gate and drain voltages, Vd = u + vth.
-/

open Real

namespace WorstCaseHotCarrierGateBias

/-- The potential Vs = au/(a+u) satisfies 2u·Vs − Vs² = (a+Vs)(u−Vs), the condition that the gradual-channel current equals the velocity-saturated current. -/
theorem saturation_potential_solves_current_matching (u a Vs : ℝ) (hu : 0 < u) (ha : 0 < a) (eVs : Vs = a * u / (a + u)) :
    2 * u * Vs - Vs ^ 2 = (a + Vs) * (u - Vs) := by
  subst eVs
  field_simp
  ring

/-- The overdrive remaining at the saturation point, u − Vs, equals u²/(a+u), the bias-dependent factor of the drain current. -/
theorem overdrive_at_saturation_point (u a Vs : ℝ) (hu : 0 < u) (ha : 0 < a) (eVs : Vs = a * u / (a + u)) :
    u - Vs = u ^ 2 / (a + u) := by
  subst eVs
  field_simp
  ring

/-- The logarithm of the drain-current factor u²/(a+u) has derivative (u+2a)/(u(u+a)) with respect to the overdrive u. -/
theorem log_drain_current_deriv_overdrive (u a : ℝ) (hu : 0 < u) (ha : 0 < a) :
    deriv (fun u ↦ log (u ^ 2 / (a + u))) u = (u + 2 * a) / (u * (u + a)) := by
  have hder : HasDerivAt (fun u ↦ log (u ^ 2 / (a + u))) _ u :=
    (((hasDerivAt_id' _).fun_pow 2).fun_div ((hasDerivAt_id' _).const_add a) (by positivity)).log (by positivity)
  rw [hder.deriv]
  field_simp
  ring

/-- At fixed drain voltage, the voltage Vd − au/(a+u) across the saturated region has derivative −a²/(a+u)² with respect to the overdrive u. -/
theorem saturated_region_voltage_deriv_overdrive (u a Vd : ℝ) (hu : 0 < u) (ha : 0 < a) (hVd : 0 < Vd) :
    deriv (fun u ↦ Vd - a * u / (a + u)) u = (-a ^ 2) / (a + u) ^ 2 := by
  have hder : HasDerivAt (fun u ↦ Vd - a * u / (a + u)) _ u :=
    (((hasDerivAt_id' _).const_mul a).fun_div ((hasDerivAt_id' _).const_add a) (by positivity)).const_sub Vd
  rw [hder.deriv]
  ring

/-- The ratio of rates Gs = (u+2a)(u+a)/(ua²) equals u/a² + 3/a + 2/u. -/
theorem rate_ratio_as_three_terms (u a Gs : ℝ) (hu : 0 < u) (ha : 0 < a) (eGs : Gs = (u + 2 * a) * (u + a) / (u * a ^ 2)) :
    Gs = u / a ^ 2 + 3 / a + 2 / u := by
  subst eGs
  field_simp
  ring

/-- The critical ionisation voltage Dd(Gs·Dd − 1) equals the explicit expression bc = Vd²u/a² + (3Vd² − 2Vd·u)/a + 2Vd²/u − 5Vd + u + 2au/(a+u). -/
theorem critical_ionisation_voltage_explicit_form (u a Vd Vs Dd Gs bc : ℝ) (hu : 0 < u) (ha : 0 < a) (hVd : 0 < Vd)
    (eVs : Vs = a * u / (a + u)) (eDd : Dd = Vd - Vs)
    (eGs : Gs = (u + 2 * a) * (u + a) / (u * a ^ 2))
    (ebc : bc = Vd ^ 2 * u / a ^ 2 + (3 * Vd ^ 2 - 2 * Vd * u) / a + 2 * Vd ^ 2 / u - 5 * Vd + u + 2 * a * u / (a + u)) :
    Dd * (Gs * Dd - 1) = bc := by
  subst ebc eGs eDd eVs
  field_simp
  ring

/-- At fixed a and Vd, the derivative of bc with respect to the overdrive u is bp = (Vd/a − 1)² − 2Vd²/u² + 2a²/(a+u)². -/
theorem critical_ionisation_voltage_deriv_overdrive (u a Vd bp : ℝ) (hu : 0 < u) (ha : 0 < a) (hVd : 0 < Vd)
    (ebp : bp = (Vd / a - 1) ^ 2 - 2 * Vd ^ 2 / u ^ 2 + 2 * a ^ 2 / (a + u) ^ 2) :
    deriv (fun u ↦ Vd ^ 2 * u / a ^ 2 + (3 * Vd ^ 2 - 2 * Vd * u) / a + 2 * Vd ^ 2 / u - 5 * Vd + u + 2 * a * u / (a + u)) u = bp := by
  subst ebp
  have hder : HasDerivAt (fun u ↦ Vd ^ 2 * u / a ^ 2 + (3 * Vd ^ 2 - 2 * Vd * u) / a + 2 * Vd ^ 2 / u - 5 * Vd + u + 2 * a * u / (a + u)) _ u :=
    (((((((hasDerivAt_id' _).const_mul (Vd ^ 2)).div_const (a ^ 2)).fun_add ((((hasDerivAt_id' _).const_mul (2 * Vd)).const_sub (3 * Vd ^ 2)).div_const a)).fun_add ((hasDerivAt_const _ (2 * Vd ^ 2)).fun_div (hasDerivAt_id' _) (by positivity))).sub_const (5 * Vd)).fun_add (hasDerivAt_id' _)).fun_add (((hasDerivAt_id' _).const_mul (2 * a)).fun_div ((hasDerivAt_id' _).const_add a) (by positivity))
  rw [hder.deriv]
  ring

/-- At fixed u and Vd, the derivative of bc with respect to a, the saturation field times the channel length, is ba = −2Vd²u/a³ − (3Vd² − 2Vd·u)/a² + 2u²/(a+u)². -/
theorem critical_ionisation_voltage_deriv_length_voltage (u a Vd ba : ℝ) (hu : 0 < u) (ha : 0 < a) (hVd : 0 < Vd)
    (eba : ba = (-2) * Vd ^ 2 * u / a ^ 3 - (3 * Vd ^ 2 - 2 * Vd * u) / a ^ 2 + 2 * u ^ 2 / (a + u) ^ 2) :
    deriv (fun a ↦ Vd ^ 2 * u / a ^ 2 + (3 * Vd ^ 2 - 2 * Vd * u) / a + 2 * Vd ^ 2 / u - 5 * Vd + u + 2 * a * u / (a + u)) a = ba := by
  subst eba
  have hder : HasDerivAt (fun a ↦ Vd ^ 2 * u / a ^ 2 + (3 * Vd ^ 2 - 2 * Vd * u) / a + 2 * Vd ^ 2 / u - 5 * Vd + u + 2 * a * u / (a + u)) _ a :=
    ((((((hasDerivAt_const _ (Vd ^ 2 * u)).fun_div ((hasDerivAt_id' _).fun_pow 2) (by positivity)).fun_add ((hasDerivAt_const _ (3 * Vd ^ 2 - 2 * Vd * u)).fun_div (hasDerivAt_id' _) (by positivity))).add_const (2 * Vd ^ 2 / u)).sub_const (5 * Vd)).add_const u).fun_add ((((hasDerivAt_id' _).const_mul 2).mul_const u).fun_div ((hasDerivAt_id' _).add_const u) (by positivity))
  rw [hder.deriv]
  field_simp
  ring

/-- Multiplying u, a and Vd by a common positive factor w multiplies bc by w. -/
theorem critical_ionisation_voltage_homogeneous (u a w Vd bc : ℝ) (hu : 0 < u) (ha : 0 < a) (hw : 0 < w) (hVd : 0 < Vd)
    (ebc : bc = Vd ^ 2 * u / a ^ 2 + (3 * Vd ^ 2 - 2 * Vd * u) / a + 2 * Vd ^ 2 / u - 5 * Vd + u + 2 * a * u / (a + u)) :
    (w * Vd) ^ 2 * (w * u) / (w * a) ^ 2 + (3 * (w * Vd) ^ 2 - 2 * (w * Vd) * (w * u)) / (w * a) + 2 * (w * Vd) ^ 2 / (w * u) - 5 * (w * Vd) + w * u + 2 * (w * a) * (w * u) / (w * a + w * u) = w * bc := by
  subst ebc
  field_simp

/-- The combination 3/u − 2/(u+vth), which is the coefficient of a in the relative short-channel correction to be, equals (u+3vth)/(u(u+vth)). -/
theorem short_channel_correction_coefficient_as_one_fraction (u vth : ℝ) (hu : 0 < u) (hvth : 0 < vth) :
    3 / u - 2 / (u + vth) = (u + 3 * vth) / (u * (u + vth)) := by
  field_simp
  ring

/-- At equal gate and drain voltages, Vd = u + vth, the expression for bc becomes be = u(u+vth)²/a² + (u+vth)(u+3vth)/a + 2vth²/u − vth − 2u²/(a+u). -/
theorem critical_ionisation_voltage_at_equal_gate_and_drain (u a vth be : ℝ) (hu : 0 < u) (ha : 0 < a) (hvth : 0 < vth)
    (ebe : be = u * (u + vth) ^ 2 / a ^ 2 + (u + vth) * (u + 3 * vth) / a + 2 * vth ^ 2 / u - vth - 2 * u ^ 2 / (a + u)) :
    (u + vth) ^ 2 * u / a ^ 2 + (3 * (u + vth) ^ 2 - 2 * (u + vth) * u) / a + 2 * (u + vth) ^ 2 / u - 5 * (u + vth) + u + 2 * a * u / (a + u) = be := by
  subst ebe
  field_simp
  ring

/-- At u = Vd, that is, for equal gate and drain voltages and zero threshold, bc equals Vd²(Vd² + 2a·Vd − a²)/(a²(a+Vd)). -/
theorem critical_ionisation_voltage_at_equal_bias_zero_threshold (a Vd : ℝ) (ha : 0 < a) (hVd : 0 < Vd) :
    Vd ^ 2 * Vd / a ^ 2 + (3 * Vd ^ 2 - 2 * Vd * Vd) / a + 2 * Vd ^ 2 / Vd - 5 * Vd + Vd + 2 * a * Vd / (a + Vd) = Vd ^ 2 * (Vd ^ 2 + 2 * a * Vd - a ^ 2) / (a ^ 2 * (a + Vd)) := by
  field_simp
  ring

end WorstCaseHotCarrierGateBias
